import Mathlib

/-!
# Moments of inertia of rigid linear and bent triatomic molecules

Molecules are modelled as rigid arrangements of point masses. All masses and bond lengths are positive.

For a linear triatomic molecule, w1, w2, w3 are the masses, z1, z2, z3 their coordinates along the molecular axis (taken positive), and zc the coordinate of the centre of mass. With the atoms in the order 1–2–3, x is the 1–2 bond length and y the 2–3 bond length. For OCS, w1, w2, w3 are the masses of O, C, S, x is the O–C length and y the C–S length.

For a bent XY₂ molecule, w1 is the mass of X, w2 the mass of each Y, r the X–Y bond length and t > 0 the full Y–X–Y angle. Here zb = 2·w2·r·cos(t/2)/(w1 + 2·w2) is the coordinate of the centre of mass along the C₂ axis, measured from X.
-/

open Real

namespace MomentsOfInertiaOfRigidLinear

/-- The moment of inertia of three collinear masses about their centre of mass equals the sum over the three pairs of the product of the two masses times their squared separation, divided by the total mass. -/
theorem linear_triatomic_moment_eq_pair_sum (w1 w2 w3 z1 z2 z3 zc : ℝ) (hw1 : 0 < w1) (hw2 : 0 < w2) (hw3 : 0 < w3) (hz1 : 0 < z1)
    (hz2 : 0 < z2) (hz3 : 0 < z3) (ezc : zc = (w1 * z1 + w2 * z2 + w3 * z3) / (w1 + w2 + w3)) :
    w1 * (z1 - zc) ^ 2 + w2 * (z2 - zc) ^ 2 + w3 * (z3 - zc) ^ 2 = (w1 * w2 * (z1 - z2) ^ 2 + w1 * w3 * (z1 - z3) ^ 2 + w2 * w3 * (z2 - z3) ^ 2) / (w1 + w2 + w3) := by
  subst ezc
  field_simp
  ring

/-- For bent XY₂, the moment of inertia about the in-plane axis through the centre of mass perpendicular to the C₂ axis is 2·w1·w2·r²·cos²(t/2) divided by the total mass w1 + 2·w2. -/
theorem bent_xy2_moment_about_in_plane_axis_perpendicular_to_c2 (w1 w2 r t zb : ℝ) (hw1 : 0 < w1) (hw2 : 0 < w2) (hr : 0 < r) (ht : 0 < t)
    (ezb : zb = 2 * w2 * r * cos (t / 2) / (w1 + 2 * w2)) :
    w1 * zb ^ 2 + 2 * w2 * (r * cos (t / 2) - zb) ^ 2 = 2 * w1 * w2 * r ^ 2 * (cos (t / 2)) ^ 2 / (w1 + 2 * w2) := by
  subst ezb
  field_simp
  ring

/-- The pair-sum expression for the moment of inertia of a linear triatomic molecule equals μ₀x² + μd². Here μ₀ is the reduced mass of atoms 1 and 2, μ is the reduced mass of that pair and atom 3, and d = y + w1·x/(w1 + w2) is the distance of atom 3 from the pair's centre of mass. -/
theorem linear_triatomic_pair_sum_eq_two_reduced_mass_terms (w1 w2 w3 x y : ℝ) (hw1 : 0 < w1) (hw2 : 0 < w2) (hw3 : 0 < w3) (hx : 0 < x) (hy : 0 < y) :
    (w1 * w2 * x ^ 2 + w2 * w3 * y ^ 2 + w1 * w3 * (x + y) ^ 2) / (w1 + w2 + w3) = w1 * w2 / (w1 + w2) * x ^ 2 + (w1 + w2) * w3 / (w1 + w2 + w3) * (y + w1 * x / (w1 + w2)) ^ 2 := by
  field_simp
  ring

end MomentsOfInertiaOfRigidLinear
